import Mathlib

/-!
# Shifted-wall subband levels and valley splitting in a (100) silicon film

A (100) silicon film of thickness t has uncoupled parabolic conduction valleys, twofold with confinement mass m_l and fourfold with m_t. The potential inside is flat; both barriers have height V₀ and mass m_b. Through second order in δ/t, they act as hard walls, each moved outward by δ = (ħ/m)√(m_b/(2V₀)) for confinement mass m. The resulting shifted-wall levels π²ħ²n²/(2m(t+2δ)²), with subband index n, are taken as given.

In the splitting theorems, a = 1/m_t, b = 1/m_l and lam = (ħ/t)√(m_b/(2V₀)), so δ/t is η₄ = lam·a for fourfold and η₂ = lam·b for twofold valleys. Energies there are in units of π²ħ²/(2t²), and a − b is the hard-wall splitting (lam = 0).

In the thickness theorem, a instead means π²ħ²n²/(2m), w is the full thickness t, and dd is δ.
-/

open Real

namespace ShiftedWallSubbandLevelsAndValley

/-- The lowest fourfold shifted-wall level minus the lowest twofold one equals the hard-wall splitting a − b times (1 − 4η₂η₄)/((1 + 2η₂)²(1 + 2η₄)²). -/
theorem shifted_wall_splitting_eq_hard_wall_splitting_mul_factor (lam a b : ℝ) (hlam : 0 < lam) (ha : 0 < a) (hb : 0 < b) :
    a / (1 + 2 * lam * a) ^ 2 - b / (1 + 2 * lam * b) ^ 2 = (a - b) * (1 - 4 * lam ^ 2 * a * b) / ((1 + 2 * lam * a) ^ 2 * (1 + 2 * lam * b) ^ 2) := by
  field_simp
  ring

/-- At the hard-wall limit lam = 0, the derivative of the shifted-wall splitting with respect to lam is −4(a + b) times the hard-wall splitting a − b. -/
theorem shifted_wall_splitting_deriv_at_hard_wall_limit (a b : ℝ) (ha : 0 < a) (hb : 0 < b) (hne : (1 + 2 * 0 * a) ^ 2 ≠ 0)
    (hne1 : (1 + 2 * 0 * b) ^ 2 ≠ 0) :
    deriv (fun lam ↦ a / (1 + 2 * lam * a) ^ 2 - b / (1 + 2 * lam * b) ^ 2) 0 = (-4) * (a - b) * (a + b) := by
  have hder : HasDerivAt (fun lam ↦ a / (1 + 2 * lam * a) ^ 2 - b / (1 + 2 * lam * b) ^ 2) _ 0 :=
    ((hasDerivAt_const _ a).fun_div (((((hasDerivAt_id' _).const_mul 2).mul_const a).const_add 1).fun_pow 2) (by positivity)).fun_sub ((hasDerivAt_const _ b).fun_div (((((hasDerivAt_id' _).const_mul 2).mul_const b).const_add 1).fun_pow 2) (by positivity))
  rw [hder.deriv]
  ring

/-- At fixed wall shift dd, the derivative of a shifted-wall level with respect to the film thickness w is −2 times that level divided by the effective well width w + 2·dd. -/
theorem shifted_wall_level_deriv_thickness (a w dd : ℝ) (ha : 0 < a) (hw : 0 < w) (hdd : 0 < dd) :
    deriv (fun w ↦ a / (w + 2 * dd) ^ 2) w = (-2) * (a / (w + 2 * dd) ^ 2) / (w + 2 * dd) := by
  have hder : HasDerivAt (fun w ↦ a / (w + 2 * dd) ^ 2) _ w :=
    (hasDerivAt_const _ a).fun_div (((hasDerivAt_id' _).add_const (2 * dd)).fun_pow 2) (by positivity)
  rw [hder.deriv]
  field_simp
  ring

end ShiftedWallSubbandLevelsAndValley
